import Mathlib

/-!
# Collected fraction and gas transmission for an anisotropic source in an ellipsoidal collector

A point source on a disc emits intensity I₀(1+a·cosθ) into a hemisphere, with anisotropy a and θ measured from the normal. A coaxial ellipsoidal mirror, with foci at the source and the intermediate focus, collects 0≤θ≤q (radians). The collected fraction of the emitted power is fs = (1−cos q+(a/2)sin²q)/(1+a/2). The isotropic fraction is us = 1−cos q, the Lambertian fraction is sin²q, and ws = a/(2+a) is the cosine term's share of the power.

In the ellipse identity, ec is the eccentricity, rr the source-to-mirror distance in units of the semi-major axis, and q a ray's angle from the axial direction pointing away from the intermediate focus.

A uniform buffer gas transmits exp(−t), where the optical depth t is number density times absorption cross-section times path length.
-/

open Real

namespace CollectedFractionAndGasTransmissionFor

/-- For a point at distance rr = (1 − ec²)/(1 + ec cos q) from the source on an ellipse of unit semi-major axis, the squared distance to the other focus, written by the law of cosines, equals (2 − rr)². -/
theorem ellipse_second_focal_distance_squared (q ec rr : ℝ) (hq : 0 < q) (hec : 0 < ec) (hne : 1 + ec * cos q ≠ 0)
    (err : rr = (1 - ec ^ 2) / (1 + ec * cos q)) :
    (2 - rr) ^ 2 = rr ^ 2 + 4 * ec ^ 2 + 4 * ec * rr * cos q := by
  subst err
  field_simp
  ring

/-- The collected fraction is the weighted mean of the isotropic fraction us and the Lambertian fraction sin²q, with weights 1 − ws and ws. -/
theorem collected_fraction_is_weighted_mean_of_isotropic_and_lambertian (a q fs us ws : ℝ) (ha : 0 < a) (hq : 0 < q)
    (efs : fs = (1 - cos q + a / 2 * (sin q) ^ 2) / (1 + a / 2)) (eus : us = 1 - cos q)
    (ews : ws = a / (2 + a)) :
    fs = (1 - ws) * us + ws * (sin q) ^ 2 := by
  subst ews eus efs
  field_simp
  ring

/-- At a = 2 the collected fraction lies midway between the isotropic and Lambertian fractions. -/
theorem collected_fraction_midway_at_anisotropy_two (q us : ℝ) (hq : 0 < q) (eus : us = 1 - cos q) :
    (1 - cos q + 2 / 2 * (sin q) ^ 2) / (1 + 2 / 2) = (us + (sin q) ^ 2) / 2 := by
  subst eus
  ring

/-- The derivative of the collected fraction with respect to the collection angle q is (1 + a cos q) sin q/(1 + a/2). -/
theorem collected_fraction_derivative_in_collection_angle (a q : ℝ) (ha : 0 < a) (hq : 0 < q) :
    deriv (fun q ↦ (1 - cos q + a / 2 * (sin q) ^ 2) / (1 + a / 2)) q = (1 + a * cos q) * sin q / (1 + a / 2) := by
  have hder : HasDerivAt (fun q ↦ (1 - cos q + a / 2 * (sin q) ^ 2) / (1 + a / 2)) _ q :=
    (((hasDerivAt_id' _).cos.const_sub 1).fun_add (((hasDerivAt_id' _).sin.fun_pow 2).const_mul (a / 2))).div_const (1 + a / 2)
  rw [hder.deriv]
  ring

/-- The logarithmic derivative of the transmission T = exp(−t) with respect to the optical depth, (t/T) dT/dt, equals −t. -/
theorem transmission_log_derivative_is_minus_optical_depth (t : ℝ) (ht : 0 < t) :
    t * deriv (fun t ↦ exp (-t)) t / exp (-t) = -t := by
  have hder : HasDerivAt (fun t ↦ exp (-t)) _ t :=
    (hasDerivAt_id' _).fun_neg.exp
  rw [hder.deriv]
  field_simp

/-- The cosine term's share of the emitted power, ws = a/(2 + a), satisfies a · d(ws)/da = ws(1 − ws). -/
theorem cosine_share_derivative_in_anisotropy (a ws : ℝ) (ha : 0 < a) (ews : ws = a / (2 + a)) :
    a * deriv (fun a ↦ a / (2 + a)) a = ws * (1 - ws) := by
  subst ews
  have hder : HasDerivAt (fun a ↦ a / (2 + a)) _ a :=
    (hasDerivAt_id' _).fun_div ((hasDerivAt_id' _).const_add 2) (by positivity)
  rw [hder.deriv]
  field_simp

end CollectedFractionAndGasTransmissionFor
